import Mathlib

/-!
# Step decay and clearing-time spread in copper polishing

Plated copper with protrusions is polished. Under local pressure p it thins at the rate K0·p/P (Preston's law), where P is the nominal pressure. The pad carries the nominal load: r·p_u + (1 − r)·p_d = P, with r the effective raised area fraction, p_u the pressure on raised parts and p_d that on down parts. For a step height hS at most the pad's contact height a, assume p_d/P = 1 − hS/a; then p_u/P = 1 + (1 − r)·hS/(r·a). The time t runs from the moment the step equals a.

A site with down-area thickness T and initial protrusion height H that planarises before clearing clears at time (T + r·H)/K0. Two sites have raised fractions r1, r2 and initial protrusion heights H1, H2, so their protrusions contribute (r2·H2 − r1·H1)/K0 to the difference in clearing times.
-/

open Real

namespace StepDecayAndClearingTimeSpread

/-- The step height hS = a·exp(−K0·t/(r·a)) has a time derivative equal to −K0 times the difference between the relative pressures on the raised parts, 1 + (1 − r)·hS/(r·a), and on the down parts, 1 − hS/a. -/
theorem exponential_step_satisfies_rate_equation (t r a K0 hS : ℝ) (ht : 0 < t) (hr : 0 < r) (ha : 0 < a) (hK0 : 0 < K0)
    (ehS : hS = a * exp ((-K0) * t / (r * a))) :
    deriv (fun t ↦ a * exp ((-K0) * t / (r * a))) t = (-K0) * (1 + (1 - r) * hS / (r * a) - (1 - hS / a)) := by
  subst ehS
  have hder : HasDerivAt (fun t ↦ a * exp ((-K0) * t / (r * a))) _ t :=
    (((hasDerivAt_id' _).const_mul (-K0)).div_const (r * a)).exp.const_mul a
  rw [hder.deriv]
  field_simp
  ring

/-- The difference r2·H2 − r1·H1 between two sites equals the difference in protrusion height weighted by the mean raised fraction, plus the difference in raised fraction weighted by the mean protrusion height. -/
theorem protrusion_difference_splits_into_height_and_density_parts (r1 r2 H1 H2 : ℝ) (hr1 : 0 < r1) (hr2 : 0 < r2) (hH1 : 0 < H1) (hH2 : 0 < H2) :
    r2 * H2 - r1 * H1 = (r1 + r2) / 2 * (H2 - H1) + (H1 + H2) / 2 * (r2 - r1) := by
  ring

end StepDecayAndClearingTimeSpread
